import Mathlib

/-!
# Normal-incidence transmission through an npn barrier in bilayer graphene

An electron in gapless AB-stacked bilayer graphene meets a p-type barrier with sharp steps at normal incidence, with identical n-type regions on both sides. In the two-band model with equal layer energies, its conserved pseudospin makes its wave evanescent in the barrier. The electron energy E lies between 0, the band-touching point outside, and V₀, that of the barrier.

ka = √(2mE)/ħ is the electron wave number outside, with m the effective mass, and kb = √(2m(V₀ − E))/ħ is the decay constant of the electron wave in the barrier. d is the barrier width and Tb the transmission probability, whose closed formula is a premise. z stands for the product kb·d; the sign of z cosh z − sinh z is that of the slope of sinh(z)/z.
-/

open Real

namespace NormalIncidenceTransmissionThroughAnNpn

/-- Given the formula for the transmission probability Tb of the barrier, 1/Tb − 1 is the square of (ka² + kb²)/(2ka) · sinh(kb·d)/kb. -/
theorem inv_transmission_sub_one_eq_sq (ka kb d Tb : ℝ) (hka : 0 < ka) (hkb : 0 < kb) (hd : 0 < d)
    (eTb : Tb = 4 * ka ^ 2 * kb ^ 2 / ((ka ^ 2 + kb ^ 2) ^ 2 * (sinh (kb * d)) ^ 2 + 4 * ka ^ 2 * kb ^ 2)) :
    1 / Tb - 1 = ((ka ^ 2 + kb ^ 2) / (2 * ka) * sinh (kb * d) / kb) ^ 2 := by
  subst eTb
  field_simp
  ring

/-- For z > 0, the derivative of z cosh z − sinh z with respect to z is z sinh z. -/
theorem deriv_mul_cosh_sub_sinh (z : ℝ) (hz : 0 < z) :
    deriv (fun z ↦ z * cosh z - sinh z) z = z * sinh z := by
  have hder : HasDerivAt (fun z ↦ z * cosh z - sinh z) _ z :=
    ((hasDerivAt_id' _).fun_mul (hasDerivAt_id' _).cosh).fun_sub (hasDerivAt_id' _).sinh
  rw [hder.deriv]
  ring

end NormalIncidenceTransmissionThroughAnNpn
